import Mathlib

/-!
# Hund's J of a site: interaction parameters and the moment response at fixed number

A site holds n↑ and n↓ electrons with collinear spins, number n = n↑ + n↓ and moment m = n↑ − n↓. Its interaction energy W(n↑, n↓) has second derivatives fσσ'. Define U = ∂²W/∂n² = (f↑↑ + 2f↑↓ + f↓↓)/4 and J = −∂²W/∂m² = −(f↑↑ − 2f↑↓ + f↓↓)/4. In another parametrisation, As is the opposite-spin interaction f↑↓, and both like-spin interactions equal As − js.

A perturbation αn + βm gives the static linear responses Rnn = ∂n/∂α, Rmm = ∂m/∂β and Rnm = ∂n/∂β = ∂m/∂α, forming a symmetric matrix R, assumed negative definite. The moment response at fixed number is X = Rmm − Rnm²/Rnn. The positive variables are a1 = −Rnn, c1 = −Rmm and b1 = |Rnm|, so c1 − b1²/a1 = −X and a1·c1 − b1² = det R.
-/

open Real

namespace HundSJOfASite

/-- With opposite-spin interaction As and both like-spin interactions As − js, the combination U = (f↑↑ + 2f↑↓ + f↓↓)/4 equals As − js/2. -/
theorem number_curvature_eq_opposite_spin_interaction_sub_half_difference (As js : ℝ) :
    (As - js + 2 * As + (As - js)) / 4 = As - js / 2 := by
  ring

/-- For positive −Rnn, −Rmm and |Rnm| and nonzero denominators, the moment responses X at fixed number and Rmm at fixed α satisfy 1/(−X) − 1/(−Rmm) = Rnm²/((−Rmm) det R). -/
theorem difference_of_inverse_moment_responses_at_fixed_number_and_fixed_alpha (a1 b1 c1 : ℝ) (ha1 : 0 < a1) (hb1 : 0 < b1) (hc1 : 0 < c1) (hne : c1 - b1 ^ 2 / a1 ≠ 0)
    (hne1 : c1 * (a1 * c1 - b1 ^ 2) ≠ 0) :
    1 / (c1 - b1 ^ 2 / a1) - 1 / c1 = b1 ^ 2 / (c1 * (a1 * c1 - b1 ^ 2)) := by
  grind

end HundSJOfASite
